import Mathlib

/-!
# Density noise in a Kohn–Sham potential inverted on a grid

Two Kohn–Sham electrons share one orbital in one dimension (atomic units). Their potential is inverted from the density n on a grid of spacing d. The static potential at a site is ∂ₓ²√n/(2√n), evaluated with the three-point Laplacian. On a locally uniform density nb, noise lowers one site to nb − y and raises its right neighbour to nb + y. A potential difference across this link means the right value minus the left.

For a noise amplitude y = s > 0, holding the distortion static takes a potential difference of magnitude 3s/(2·nb·d²), to first order in s. Creating it from rest within one time step tau takes a difference of magnitude 2s·d²/(nb·tau²). This last expression comes from the continuity equation, to leading order in tau (tau ≪ d², tau times the difference ≪ 1), and is taken as given.
-/

open Real

namespace DensityNoiseInAKohnSham

/-- For densities nb − y and nb + y on two adjacent sites, with nb on their outer neighbours, the static potential difference across the link has derivative −3/(2·nb·d²) with respect to y at y = 0. -/
theorem static_potential_difference_noise_derivative (d nb : ℝ) (hd : 0 < d) (hnb : 0 < nb) (hne : 2 * d ^ 2 * √(nb + 0) ≠ 0)
    (hne1 : 2 * d ^ 2 * √(nb - 0) ≠ 0) :
    deriv (fun y ↦ (√(nb - y) + √nb - 2 * √(nb + y)) / (2 * d ^ 2 * √(nb + y)) - (√nb + √(nb + y) - 2 * √(nb - y)) / (2 * d ^ 2 * √(nb - y))) 0 = (-3) / (2 * nb * d ^ 2) := by
  have hder : HasDerivAt (fun y ↦ (√(nb - y) + √nb - 2 * √(nb + y)) / (2 * d ^ 2 * √(nb + y)) - (√nb + √(nb + y) - 2 * √(nb - y)) / (2 * d ^ 2 * √(nb - y))) _ 0 :=
    ((((((hasDerivAt_id' _).const_sub nb).sqrt (by positivity)).add_const (√nb)).fun_sub ((((hasDerivAt_id' _).const_add nb).sqrt (by positivity)).const_mul 2)).fun_div ((((hasDerivAt_id' _).const_add nb).sqrt (by positivity)).const_mul (2 * d ^ 2)) (by positivity)).fun_sub ((((((hasDerivAt_id' _).const_add nb).sqrt (by positivity)).const_add (√nb)).fun_sub ((((hasDerivAt_id' _).const_sub nb).sqrt (by positivity)).const_mul 2)).fun_div ((((hasDerivAt_id' _).const_sub nb).sqrt (by positivity)).const_mul (2 * d ^ 2)) (by positivity))
  rw [hder.deriv]
  grind

/-- The magnitude 2s·d²/(nb·tau²) of the potential difference that creates the distortion, divided by the magnitude 3s/(2·nb·d²) of the one that holds it static, equals 4d⁴/(3·tau²), independent of the noise amplitude s and the density nb. -/
theorem ratio_of_creating_to_holding_potential_difference (tau d nb s : ℝ) (htau : 0 < tau) (hd : 0 < d) (hnb : 0 < nb) (hs : 0 < s) :
    2 * s * d ^ 2 / (nb * tau ^ 2) / (3 * s / (2 * nb * d ^ 2)) = 4 * d ^ 4 / (3 * tau ^ 2) := by
  field_simp
  ring

end DensityNoiseInAKohnSham
